import Mathlib

/-!
# Exchange energy and spin coupling of open-shell electrons

Electrons singly occupy mm real orthonormal orbitals (open shells) with total spin S. Their exchange energy is E_ex = −Σ_{p<q} K_pq(1/2 + 2⟨s_p·s_q⟩), with exchange integrals K_pq and spins s_p in units of ħ. The correlations ⟨s_p·s_q⟩ sum over pairs to [S(S+1) − 3·mm/4]/2. If all K_pq equal K₀, then E_ex = −K₀[mm(mm−4)/4 + S(S+1)]. The spin polarisation is pol = 2S/mm, and Sst is a crossover value of S, treated as real.

For three open shells, let ka = K₁₂, kb = K₁₃, kc = K₂₃. Between the two doublets with spins 1 and 2 coupled to singlet and triplet, the exchange operator has diagonal elements dpar and −dpar respectively, and off-diagonal element vpar. Its eigenvalues are ±√(dpar² + vpar²). These physical expressions are premises; the theorems are algebraic identities between real numbers.
-/

open Real

namespace ExchangeEnergyAndSpinCouplingOf

/-- For equal exchange integrals and positive mm and pol, the exchange energy in units of K₀, −[mm(mm−1)/4 + S(S+1) − 3·mm/4] with S = pol·mm/2, equals −(mm²/4)[1 + pol² − (4 − 2·pol)/mm]. -/
theorem exchange_energy_in_terms_of_polarisation (mm pol : ℝ) (hmm : 0 < mm) (hpol : 0 < pol) :
    -(mm * (mm - 1) / 4 + pol * mm / 2 * (pol * mm / 2 + 1) - 3 * mm / 4) = (-mm ^ 2) / 4 * (1 + pol ^ 2 - (4 - 2 * pol) / mm) := by
  field_simp
  ring

/-- At the highest spin S = mm/2, the factor mm(mm−4)/4 + S(S+1) that multiplies −K₀ in the exchange energy equals mm(mm−1)/2, the number of pairs of open shells. -/
theorem high_spin_exchange_factor_eq_number_of_pairs (mm : ℝ) (hmm : 0 < mm) :
    mm * (mm - 4) / 4 + mm / 2 * (mm / 2 + 1) = mm * (mm - 1) / 2 := by
  ring

/-- The value Sst = (√(1 + 3·mm) − 1)/2 satisfies Sst(Sst+1) = 3·mm/4, the condition for the summed pair spin correlation to vanish. -/
theorem spin_correlation_vanishes_at_crossover_spin (mm Sst : ℝ) (hmm : 0 < mm) (eSst : Sst = (√(1 + 3 * mm) - 1) / 2) :
    Sst * (Sst + 1) = 3 * mm / 4 := by
  subst eSst
  grind

/-- For three open shells with positive exchange integrals, dpar = ka − (kb + kc)/2 and vpar = √3(kb − kc)/2, the squared doublet eigenvalue dpar² + vpar² equals the square of the sum of the three integrals minus three times the sum of their pairwise products. -/
theorem doublet_eigenvalue_squared_in_exchange_integrals (ka kb kc dpar vpar : ℝ) (hka : 0 < ka) (hkb : 0 < kb) (hkc : 0 < kc)
    (edpar : dpar = ka - (kb + kc) / 2) (evpar : vpar = √3 * (kb - kc) / 2) :
    dpar ^ 2 + vpar ^ 2 = (ka + kb + kc) ^ 2 - 3 * (ka * kb + ka * kc + kb * kc) := by
  subst evpar edpar
  field_simp
  rw [Real.sq_sqrt (by positivity)]
  ring

end ExchangeEnergyAndSpinCouplingOf
